import Mathlib

/-!
# Stress and thickness change of a film that crystallises on a substrate

An amorphous, stress-free film, such as TiO₂, crystallises on a thick, rigid substrate. The film is uniform, isotropic and linearly elastic. Strains are small, the total in-plane strain is zero, and the top surface is unloaded.

Es, v, Ms, Gs and Ks are the crystallised film's Young's modulus, Poisson ratio (taken positive), and biaxial, shear and bulk moduli. qs is the volume strain of crystallisation of a loose film. es is the held film's fractional thickness change, ss its in-plane stress (tension positive), and hf its thickness. Without flow, ss = −Ms·qs/3 and es = fs·qs, where fs = (1+v)/(3(1−v)). The elastic energy density is Ks·(es−qs)²/2 + 2Gs·es²/3.

If the film also flows at constant volume, r is the surviving fraction of the stress −Ms·qs/3. Where the substrate deforms, it is a plate of thickness hw and biaxial modulus Mw.
-/

open Real

namespace StressAndThicknessChangeOfA

/-- The elastic volume strain per unit biaxial stress, 2/(3Ks), equals 2(1−2v)/Es. -/
theorem elastic_volume_strain_per_biaxial_stress (Es v Ks : ℝ) (hEs : 0 < Es) (hv : 0 < v) (hne : 3 * (1 - 2 * v) ≠ 0) (hne1 : 3 * Ks ≠ 0)
    (eKs : Ks = Es / (3 * (1 - 2 * v))) :
    2 / (3 * Ks) = 2 * (1 - 2 * v) / Es := by
  subst eKs
  field_simp

/-- The share 1 − fs of the free volume strain that does not appear in the thickness equals 2(1−2v)/(3(1−v)). -/
theorem one_sub_thickness_share (v fs : ℝ) (hv : 0 < v) (hne : 3 * (1 - v) ≠ 0) (efs : fs = (1 + v) / (3 * (1 - v))) :
    1 - fs = 2 * (1 - 2 * v) / (3 * (1 - v)) := by
  subst efs
  grind

/-- The biaxial stress −Ms·qs/3 produces the elastic volume strain −(1−fs)·qs. -/
theorem elastic_volume_strain_of_held_film (Es v qs Ks Ms fs : ℝ) (hEs : 0 < Es) (hv : 0 < v) (hne : 3 * (1 - 2 * v) ≠ 0)
    (hne1 : 1 - v ≠ 0) (hne2 : 3 * (1 - v) ≠ 0) (hne3 : 3 * Ks ≠ 0)
    (eKs : Ks = Es / (3 * (1 - 2 * v))) (eMs : Ms = Es / (1 - v))
    (efs : fs = (1 + v) / (3 * (1 - v))) :
    2 * ((-Ms) * qs / 3) / (3 * Ks) = (-(1 - fs)) * qs := by
  subst efs eMs eKs
  field_simp
  ring

/-- The ratio of moduli Ks/(Ks + 4Gs/3) equals fs, the share of the free volume strain that appears in the thickness. -/
theorem thickness_share_from_bulk_and_shear_moduli (Es v Gs Ks fs : ℝ) (hEs : 0 < Es) (hv : 0 < v) (hne : 3 * (1 - 2 * v) ≠ 0)
    (hne1 : 3 * (1 - v) ≠ 0) (hne2 : Ks + 4 * Gs / 3 ≠ 0) (eGs : Gs = Es / (2 * (1 + v)))
    (eKs : Ks = Es / (3 * (1 - 2 * v))) (efs : fs = (1 + v) / (3 * (1 - v))) :
    Ks / (Ks + 4 * Gs / 3) = fs := by
  subst efs eKs eGs
  grind

/-- At the thickness strain fs·qs, that of the film with an unloaded surface, the elastic energy density equals Ms·qs²/9. -/
theorem energy_density_with_unloaded_surface (Es v qs Ms fs : ℝ) (hEs : 0 < Es) (hv : 0 < v) (hne : 1 - v ≠ 0)
    (hne1 : 3 * (1 - v) ≠ 0) (hne2 : 3 * (1 - 2 * v) ≠ 0) (eMs : Ms = Es / (1 - v))
    (efs : fs = (1 + v) / (3 * (1 - v))) :
    Es / (3 * (1 - 2 * v)) * (fs * qs - qs) ^ 2 / 2 + 2 * (Es / (2 * (1 + v))) * (fs * qs) ^ 2 / 3 = Ms * qs ^ 2 / 9 := by
  subst efs eMs
  grind

/-- If the thickness strain is set equal to the whole free volume strain qs, the elastic energy density equals Ms·qs²/(9fs). -/
theorem energy_density_when_thickness_strain_is_free_volume_strain (Es v qs Ms fs : ℝ) (hEs : 0 < Es) (hv : 0 < v) (hne : 1 - v ≠ 0)
    (hne1 : 3 * (1 - v) ≠ 0) (hne2 : 3 * (1 - 2 * v) ≠ 0) (hne3 : 9 * fs ≠ 0)
    (eMs : Ms = Es / (1 - v)) (efs : fs = (1 + v) / (3 * (1 - v))) :
    Es / (3 * (1 - 2 * v)) * (qs - qs) ^ 2 / 2 + 2 * (Es / (2 * (1 + v))) * qs ^ 2 / 3 = Ms * qs ^ 2 / (9 * fs) := by
  subst efs eMs
  field_simp
  ring

/-- The ratio of Ms/3 to 2Gs is fs. Here 2Gs is the modulus that turns fractional thinning into stress, and Ms/3 is the one obtained by mistaking es for qs. -/
theorem ratio_of_mistaken_to_correct_stress_modulus (Es v Gs Ms fs : ℝ) (hEs : 0 < Es) (hv : 0 < v) (hne : 1 - v ≠ 0)
    (hne1 : 3 * (1 - v) ≠ 0) (eGs : Gs = Es / (2 * (1 + v))) (eMs : Ms = Es / (1 - v))
    (efs : fs = (1 + v) / (3 * (1 - v))) :
    Ms / 3 / (2 * Gs) = fs := by
  subst efs eMs eGs
  field_simp

/-- The substrate's uniform strain −ss·hf/(Mw·hw) and its bending strain −κ·hw/2, with Stoney's curvature κ = 6·ss·hf/(Mw·hw²), add up to −4·ss·hf/(Mw·hw) at the coated face. -/
theorem strain_of_coated_substrate_face (Mw hw hf ss : ℝ) (hMw : 0 < Mw) (hhw : 0 < hw) (hhf : 0 < hf) :
    (-ss) * hf / (Mw * hw) - 6 * ss * hf / (Mw * hw ^ 2) * (hw / 2) = (-4) * ss * hf / (Mw * hw) := by
  field_simp
  ring

/-- With the permanent in-plane flow strain p = −qs/3 − ss/Ms that keeps the film's area fixed, the thickness strain qs/3 − 2p − 2v·ss/Es equals qs plus the elastic volume strain 2(1−2v)·ss/Es. -/
theorem volume_balance_with_flow (Es v qs ss Ms : ℝ) (hEs : 0 < Es) (hv : 0 < v) (hne : 1 - v ≠ 0) (hne1 : Ms ≠ 0)
    (eMs : Ms = Es / (1 - v)) :
    qs / 3 - 2 * ((-qs) / 3 - ss / Ms) - 2 * v * ss / Es = qs + 2 * (1 - 2 * v) * ss / Es := by
  subst eMs
  field_simp
  ring

/-- At r = 1, where no stress has relaxed, the stress −(Ms·es/3)·r/(1 − r(1−fs)) for a given thickness change equals the elastic result −2Gs·es. -/
theorem stress_without_relaxation (Es v es Gs : ℝ) (hEs : 0 < Es) (hv : 0 < v)
    (hne : 1 - 1 * (1 - (1 + v) / (3 * (1 - v))) ≠ 0) (hne1 : 1 - v ≠ 0)
    (hne2 : 3 * (1 - v) ≠ 0) (eGs : Gs = Es / (2 * (1 + v))) :
    (-(Es / (1 - v) * es / 3)) * 1 / (1 - 1 * (1 - (1 + v) / (3 * (1 - v)))) = (-2) * Gs * es := by
  subst eGs
  grind

/-- At fixed thickness change es and for r > 0, the derivative of the stress −(Ms·es/3)·r/(1 − r(1−fs)) with respect to r is −(Ms·es/3)/(1 − r(1−fs))², wherever the denominator is nonzero. -/
theorem deriv_stress_wrt_surviving_fraction (Es v r es Ms fs : ℝ) (hEs : 0 < Es) (hv : 0 < v) (hr : 0 < r) (hne : 1 - v ≠ 0)
    (hne1 : 3 * (1 - v) ≠ 0) (hne2 : 1 - r * (1 - (1 + v) / (3 * (1 - v))) ≠ 0)
    (hne3 : (1 - r * (1 - fs)) ^ 2 ≠ 0) (eMs : Ms = Es / (1 - v))
    (efs : fs = (1 + v) / (3 * (1 - v))) :
    deriv (fun r ↦ (-(Es / (1 - v) * es / 3)) * r / (1 - r * (1 - (1 + v) / (3 * (1 - v))))) r = (-(Ms * es / 3)) / (1 - r * (1 - fs)) ^ 2 := by
  subst efs eMs
  have hder : HasDerivAt (fun r ↦ (-(Es / (1 - v) * es / 3)) * r / (1 - r * (1 - (1 + v) / (3 * (1 - v))))) _ r :=
    ((hasDerivAt_id' _).const_mul (-(Es / (1 - v) * es / 3))).fun_div (((hasDerivAt_id' _).mul_const (1 - (1 + v) / (3 * (1 - v)))).const_sub 1) hne2
  rw [hder.deriv]
  ring

end StressAndThicknessChangeOfA
